import Mathlib

/-!
# Biaxial modulus and displacement field of a wafer bent by a stressed film

A free, linearly elastic cubic (001) wafer is slightly bent by a stressed film on one face. The coordinates x and y lie in the wafer plane, measured from its centre; z is the depth below the interface. Far from the edge, the in-plane strain is equal along x and y and is a + b·z, with a the interface strain and b its slope in z. Zero normal stress requires a normal strain of −q times the in-plane strain, where q = 2C₁₂/C₁₁ and C₁₁, C₁₂ are the stiffnesses. The biaxial modulus, in-plane stress over in-plane strain, is then C₁₁ + C₁₂ − 2C₁₂²/C₁₁. The displacements along x and z are uₓ = (a + b·z)·x and w = −b(x² + y²)/2 − q(a·z + b·z²/2). For an isotropic solid, Ey is Young's modulus, nu is Poisson's ratio, and i11, i12 are C₁₁, C₁₂.
-/

open Real

namespace BiaxialModulusAndDisplacementFieldOf

/-- With the stiffnesses of an isotropic solid written in terms of Young's modulus and Poisson's ratio, the biaxial modulus i11 + i12 − 2·i12²/i11 equals Ey/(1 − nu). -/
theorem isotropic_biaxial_modulus (Ey nu i11 i12 : ℝ) (hEy : 0 < Ey) (hnu : 0 < nu) (hne : (1 + nu) * (1 - 2 * nu) ≠ 0)
    (hne1 : i11 ≠ 0) (hne2 : 1 - nu ≠ 0)
    (ei11 : i11 = Ey * (1 - nu) / ((1 + nu) * (1 - 2 * nu)))
    (ei12 : i12 = Ey * nu / ((1 + nu) * (1 - 2 * nu))) :
    i11 + i12 - 2 * i12 ^ 2 / i11 = Ey / (1 - nu) := by
  subst ei12 ei11
  grind

/-- The displacements uₓ and w satisfy ∂w/∂x = −∂uₓ/∂z, so the xz shear strain is zero. -/
theorem xz_shear_strain_vanishes (x y z a b q : ℝ) :
    deriv (fun x ↦ (-b) * (x ^ 2 + y ^ 2) / 2 - q * (a * z + b * z ^ 2 / 2)) x = -deriv (fun z ↦ (a + b * z) * x) z := by
  have hder1 : HasDerivAt (fun x ↦ (-b) * (x ^ 2 + y ^ 2) / 2 - q * (a * z + b * z ^ 2 / 2)) _ x :=
    (((((hasDerivAt_id' _).fun_pow 2).add_const (y ^ 2)).const_mul (-b)).div_const 2).sub_const (q * (a * z + b * z ^ 2 / 2))
  have hder2 : HasDerivAt (fun z ↦ (a + b * z) * x) _ z :=
    (((hasDerivAt_id' _).const_mul b).const_add a).mul_const x
  rw [hder1.deriv, hder2.deriv]
  ring

/-- The normal strain ∂w/∂z of the displacement w equals −q times the in-plane strain a + b·z, independently of x and y. -/
theorem normal_strain_eq_neg_q_mul_in_plane_strain (x y z a b q : ℝ) :
    deriv (fun z ↦ (-b) * (x ^ 2 + y ^ 2) / 2 - q * (a * z + b * z ^ 2 / 2)) z = (-q) * (a + b * z) := by
  have hder : HasDerivAt (fun z ↦ (-b) * (x ^ 2 + y ^ 2) / 2 - q * (a * z + b * z ^ 2 / 2)) _ z :=
    ((((hasDerivAt_id' _).const_mul a).fun_add ((((hasDerivAt_id' _).fun_pow 2).const_mul b).div_const 2)).const_mul q).const_sub ((-b) * (x ^ 2 + y ^ 2) / 2)
  rw [hder.deriv]
  ring

end BiaxialModulusAndDisplacementFieldOf
